import Mathlib

/-!
# Trench loss and step height in oxide polishing

An oxide surface with vertical steps is polished at constant mean pressure and sliding speed. Raised areas cover the fraction r of the plane, recessed areas the rest. The local removal rate is proportional to the local pressure (Preston's law), and k is the removal rate of a flat film. The pad touches the recessed areas only when the step height is at most the contact height g; the pressure difference between raised and recessed areas is then proportional to the step height, and pressures are continuous at g.

The step height is x, or y at time s after the pad first reaches the recessed areas. The step starts at height a ≥ g and is polished down to the target height f ≤ g. This takes the total time tsym and removes the thickness Dsym, the trench loss, from the recessed areas.
-/

open Real

namespace TrenchLossAndStepHeightIn

/-- With the pad touching both areas, the removal rates of the raised and recessed areas, weighted by their area fractions, add up to the flat-film rate. -/
theorem area_weighted_removal_rates_eq_flat_film_rate (r k g x : ℝ) (hr : 0 < r) (hk : 0 < k) (hg : 0 < g) (hx : 0 < x) :
    r * k * (1 + (1 - r) * x / (r * g)) + (1 - r) * k * (1 - x / g) = k := by
  field_simp
  ring

/-- The time derivative of the exponentially decaying step height equals the removal rate of the recessed areas minus that of the raised areas. -/
theorem exponential_step_decay_satisfies_rate_equation (r k g s y : ℝ) (hr : 0 < r) (hk : 0 < k) (hg : 0 < g) (hs : 0 < s)
    (ey : y = g * exp ((-k) * s / (r * g))) :
    deriv (fun s ↦ g * exp ((-k) * s / (r * g))) s = k * (1 - y / g) - k * (1 + (1 - r) * y / (r * g)) := by
  subst ey
  have hder : HasDerivAt (fun s ↦ g * exp ((-k) * s / (r * g))) _ s :=
    (((hasDerivAt_id' _).const_mul (-k)).div_const (r * g)).exp.const_mul g
  rw [hder.deriv]
  field_simp
  ring

/-- The flat-film removal during the polishing time, minus the raised-area fraction times the reduction in step height, equals the trench loss r·(g·ln(g/f) − g + f). -/
theorem trench_loss_from_polishing_time_and_load_balance (r k g f a Dsym tsym : ℝ) (hr : 0 < r) (hk : 0 < k) (hg : 0 < g) (hf : 0 < f)
    (ha : 0 < a) (eDsym : Dsym = r * (g * log (g / f) - g + f))
    (etsym : tsym = r / k * (a - g + g * log (g / f))) :
    k * tsym - r * (a - f) = Dsym := by
  subst etsym eDsym
  field_simp
  ring

/-- The extra trench loss per unit of further reduction in the target step height is r·(g/f − 1). -/
theorem marginal_trench_loss_per_step_reduction (r g f : ℝ) (hr : 0 < r) (hg : 0 < g) (hf : 0 < f) :
    -deriv (fun f ↦ r * (g * log (g / f) - g + f)) f = r * (g / f - 1) := by
  have hder : HasDerivAt (fun f ↦ r * (g * log (g / f) - g + f)) _ f :=
    ((((((hasDerivAt_const _ g).fun_div (hasDerivAt_id' _) (by positivity)).log (by positivity)).const_mul g).sub_const g).fun_add (hasDerivAt_id' _)).const_mul r
  rw [hder.deriv]
  field_simp
  ring

end TrenchLossAndStepHeightIn
